import Mathlib

/-!
# Density matrix expansion of exchange: dependence on the wave number

The density matrix expansion models the exchange hole of spin-unpolarised electrons (atomic units) using Bessel functions of wave number kk = fs·kf.

Symbols: nn, density n; kf, Fermi wave number; ps = |∇n|²/(2·kf·n)²; ts, kinetic energy density τ; tu, its uniform-gas value; tws = |∇n|²/(8n); ws = τ/tu−1; ls, the reference point's fractional position λ between two points (midpoint ½). With μ = 2λ−1 and a = λ²−λ+½: ms is μ, or a where stated; ys and yf denote μ²·ps; Gsq = μ²|∇n|²; BB = a∇²n−2τ+3kk²n/5; Ts = [τ−3a(τ−tu−tws/9)]/tu; epsg, exchange energy per electron. The enhancement factor is epsg divided by −3kf/(4π). Cs is its coefficient of ps on the model surface under the faulty choice kk = kf.

Premises: ∇²n is replaced by 6(τ−tu−tws/9); the hole's BB² term is dropped unless stated; Bessel integral values are taken as given; the model surface has τ = tu+tws.
-/

open Real

namespace DensityMatrixExpansionOfExchangeDependence

/-- The coefficient a = λ² − λ + ½ equals (1 + μ²)/4, where μ = 2λ − 1. -/
theorem laplacian_coefficient_in_terms_of_shift (ls : ℝ) (hls : 0 < ls) :
    ls ^ 2 - ls + 1 / 2 = (1 + (2 * ls - 1) ^ 2) / 4 := by
  ring

/-- The ratio of the von Weizsäcker kinetic energy density tws to the uniform-gas value tu is 5·ps/3. -/
theorem weizsaecker_to_uniform_kinetic_ratio (kf ps nn tu tws : ℝ) (hkf : 0 < kf) (hps : 0 < ps) (enn : nn = kf ^ 3 / (3 * π ^ 2))
    (etu : tu = 3 * kf ^ 2 * nn / 10) (etws : tws = ps * (2 * kf * nn) ^ 2 / (8 * nn)) :
    tws / tu = 5 * ps / 3 := by
  subst etws etu enn
  field_simp
  ring

/-- Weight the three hole coefficients −9nn/(2kk²), −105BB/(2kk⁴) and −3675Gsq/(8nn·kk⁴) with the Bessel integral values 1/4, 1/36 and 1/360. Then 2π times their weighted sum equals the exchange energy per electron, epsg = −9π·nn/(4kk²) − 35π·BB/(12kk⁴) − 245π·Gsq/(96nn·kk⁴). -/
theorem exchange_energy_is_two_pi_times_weighted_hole_terms (kf ys fs Ts nn tu BB Gsq kk epsg : ℝ) (hkf : 0 < kf) (hys : 0 < ys) (hfs : 0 < fs)
    (hTs : 0 < Ts) (enn : nn = kf ^ 3 / (3 * π ^ 2)) (etu : tu = 3 * kf ^ 2 * nn / 10)
    (eBB : BB = 2 * tu * (fs ^ 2 - Ts)) (eGsq : Gsq = ys * (2 * kf * nn) ^ 2)
    (ekk : kk = fs * kf)
    (eepsg : epsg = (-9) * π * nn / (4 * kk ^ 2) - 35 * π * BB / (12 * kk ^ 4) - 245 * π * Gsq / (96 * nn * kk ^ 4)) :
    2 * π * ((-9) * nn / (2 * kk ^ 2) / 4 - 105 * BB / (2 * kk ^ 4) / 36 - 3675 * Gsq / (8 * nn * kk ^ 4) / 360) = epsg := by
  subst eepsg ekk eGsq eBB etu enn
  ring

/-- With ∇²n replaced by 6(τ − tu − tws/9), the coefficient a∇²n − 2τ + 3kk²n/5 equals 2tu(fs² − T), where T = [τ − 3a(τ − tu − tws/9)]/tu. In this theorem ms stands for a. -/
theorem expansion_coefficient_without_laplacian (kf ps fs ts ms kk nn tu tws : ℝ) (hkf : 0 < kf) (hps : 0 < ps) (hfs : 0 < fs)
    (hts : 0 < ts) (hms : 0 < ms) (ekk : kk = fs * kf) (enn : nn = kf ^ 3 / (3 * π ^ 2))
    (etu : tu = 3 * kf ^ 2 * nn / 10) (etws : tws = ps * (2 * kf * nn) ^ 2 / (8 * nn)) :
    6 * ms * (ts - tu - tws / 9) - 2 * ts + 3 * kk ^ 2 * nn / 5 = 2 * tu * (fs ^ 2 - (ts - 3 * ms * (ts - tu - tws / 9)) / tu) := by
  subst etws etu enn ekk
  field_simp
  ring

/-- For τ = tu + tws and a = (1 + μ²)/4, the ratio [τ − 3a(τ − tu − tws/9)]/tu equals 1 + 5(1 − 2μ²)·ps/9. -/
theorem kinetic_ratio_on_model_surface (kf ps ms nn tu tws : ℝ) (hkf : 0 < kf) (hps : 0 < ps) (hms : 0 < ms)
    (enn : nn = kf ^ 3 / (3 * π ^ 2)) (etu : tu = 3 * kf ^ 2 * nn / 10)
    (etws : tws = ps * (2 * kf * nn) ^ 2 / (8 * nn)) :
    (tu + tws - 3 * ((1 + ms ^ 2) / 4) * (tws - tws / 9)) / tu = 1 + 5 * (1 - 2 * ms ^ 2) * ps / 9 := by
  subst etws etu enn
  field_simp
  ring

/-- With the surface value T = 1 + 5(1 − 2μ²)·ps/9, the enhancement factor for kk = kf, namely 1 + (7/9)(1 + 35μ²·ps/6 − T), equals 1 + (35/162)(25μ² − 2)·ps. -/
theorem frozen_enhancement_factor_on_model_surface (ps ms : ℝ) (hps : 0 < ps) (hms : 0 < ms) :
    1 + 7 * (1 + 35 * ms ^ 2 * ps / 6 - (1 + 5 * (1 - 2 * ms ^ 2) * ps / 9)) / 9 = 1 + 35 * (25 * ms ^ 2 - 2) * ps / 162 := by
  ring

/-- The expression for the number of electrons the hole removes, 4π times the sum of 9nn/(2kk³) and 3675Gsq/(8nn·kk⁵) weighted with the Bessel integral values π/6 and π/315, equals 1/fs³ + 70ys/(9fs⁵). -/
theorem hole_electron_count_from_weighted_terms (kf ys fs nn Gsq kk : ℝ) (hkf : 0 < kf) (hys : 0 < ys) (hfs : 0 < fs)
    (enn : nn = kf ^ 3 / (3 * π ^ 2)) (eGsq : Gsq = ys * (2 * kf * nn) ^ 2)
    (ekk : kk = fs * kf) :
    4 * π * (9 * nn / (2 * kk ^ 3) * π / 6 + 3675 * Gsq / (8 * nn * kk ^ 5) * π / 315) = 1 / fs ^ 3 + 70 * ys / (9 * fs ^ 5) := by
  subst ekk eGsq enn
  field_simp
  ring

/-- For kk = fs·kf, the exchange energy per electron epsg divided by the uniform-gas value −3kf/(4π) equals 1/fs² + 7(fs² + 35ys/6 − Ts)/(9fs⁴). -/
theorem enhancement_factor_for_scaled_wave_number (kf ys fs Ts nn tu BB Gsq kk epsg : ℝ) (hkf : 0 < kf) (hys : 0 < ys) (hfs : 0 < fs)
    (hTs : 0 < Ts) (hne : (-3) * kf / (4 * π) ≠ 0) (enn : nn = kf ^ 3 / (3 * π ^ 2))
    (etu : tu = 3 * kf ^ 2 * nn / 10) (eBB : BB = 2 * tu * (fs ^ 2 - Ts))
    (eGsq : Gsq = ys * (2 * kf * nn) ^ 2) (ekk : kk = fs * kf)
    (eepsg : epsg = (-9) * π * nn / (4 * kk ^ 2) - 35 * π * BB / (12 * kk ^ 4) - 245 * π * Gsq / (96 * nn * kk ^ 4)) :
    epsg / ((-3) * kf / (4 * π)) = 1 / fs ^ 2 + 7 * (fs ^ 2 + 35 * ys / 6 - Ts) / (9 * fs ^ 4) := by
  subst eepsg ekk eGsq eBB etu enn
  field_simp
  ring

/-- If fs > 0 and yf = 9(fs⁵ − fs²)/70, the hole's electron count 1/fs³ + 70yf/(9fs⁵) equals 1. -/
theorem condition_for_hole_to_remove_one_electron (fs yf : ℝ) (hfs : 0 < fs) (eyf : yf = 9 * (fs ^ 5 - fs ^ 2) / 70) :
    1 / fs ^ 3 + 70 * yf / (9 * fs ^ 5) = 1 := by
  subst eyf
  field_simp
  ring

/-- The coefficient −1225BB²/(8nn·kk⁶) of the hole's BB² term, multiplied by 2π and the Bessel integral value 1/24 and divided by −3kf/(4π), equals 49(fs² − Ts)²/(24fs⁶). -/
theorem squared_term_contribution_to_enhancement_factor (kf fs Ts nn tu BB kk : ℝ) (hkf : 0 < kf) (hfs : 0 < fs) (hTs : 0 < Ts)
    (hne : (-3) * kf / (4 * π) ≠ 0) (enn : nn = kf ^ 3 / (3 * π ^ 2))
    (etu : tu = 3 * kf ^ 2 * nn / 10) (eBB : BB = 2 * tu * (fs ^ 2 - Ts))
    (ekk : kk = fs * kf) :
    2 * π * ((-1225) * BB ^ 2 / (8 * nn * kk ^ 6)) / 24 / ((-3) * kf / (4 * π)) = 49 * (fs ^ 2 - Ts) ^ 2 / (24 * fs ^ 6) := by
  subst ekk eBB etu enn
  field_simp
  ring

/-- At the midpoint, where a = 1/4, the ratio Ts written as 1 + ws − 3a(ws − 5ps/27) equals 1 + ws/4 + 5ps/36. -/
theorem kinetic_ratio_at_midpoint (ps ws : ℝ) (hps : 0 < ps) (hws : 0 < ws) :
    1 + ws - 3 * (1 / 4) * (ws - 5 * ps / 27) = 1 + ws / 4 + 5 * ps / 36 := by
  ring

/-- On the model surface, the enhancement factor 1 + Cs·ps for kk = kf exceeds the one for kk = fs·kf, namely 1/fs² + 7(fs² − 1 + 9Cs·ps/7)/(9fs⁴), by the signed amount Cs·ps(1 − 1/fs⁴) + (fs² − 1)(9fs² − 7)/(9fs⁴). -/
theorem frozen_minus_scaled_enhancement_factor_on_surface (ps fs Cs : ℝ) (hps : 0 < ps) (hfs : 0 < fs) (hCs : 0 < Cs) :
    1 + Cs * ps - 1 / fs ^ 2 - 7 * (fs ^ 2 - 1 + 9 * Cs * ps / 7) / (9 * fs ^ 4) = Cs * ps * (1 - 1 / fs ^ 4) + (fs ^ 2 - 1) * (9 * fs ^ 2 - 7) / (9 * fs ^ 4) := by
  field_simp
  ring

end DensityMatrixExpansionOfExchangeDependence
